import Mathlib

/-!
# The Carlson–Goldman mode: condensate charge, superfluid density and velocity

In the Carlson–Goldman mode, supercurrent and quasiparticle current oscillate against each other. Assume weak-coupling BCS theory near the transition (Δ ≪ k_BT), nonmagnetic impurities, and no conversion between condensate and quasiparticle charge.

Taken as given are the condensate's fraction of the charge response Z = πΔ/(4k_BT), the superfluid fraction n_s/n = 2Δ²S/(πk_BT)², where S sums 1/(p²(p+r)) over positive odd p and r = ħ/(2πk_BTτ), the squared velocity v² = (n_s/n)v_F²/(3Z), the damping rate γ = n_s/(nτ), and the frequency window γ ≪ ω ≪ γ/Z.

Symbols: Dl is the gap Δ, kT is k_BT, hs is ħ, ts the elastic scattering time τ, vs the Fermi velocity v_F, ff the quasiparticle occupation f, mu the chemical-potential shift, y the ratio ξ/E with E = √(ξ²+Δ²), pp is p, rr is r. In the derivative, x is the normal-state energy ξ from the chemical potential; in the velocity, x is S.
-/

open Real

namespace TheCarlsonGoldmanModeCondensateCharge

/-- Weighting f and 1 − f with the coherence factors (1 + ξ/E)/2 and (1 − ξ/E)/2 gives the electron occupation probability [1 − (ξ/E)(1 − 2f)]/2. -/
theorem electron_occupation_from_coherence_factors (ff y : ℝ) (hff : 0 < ff) (hy : 0 < y) :
    (1 + y) * ff / 2 + (1 - y) * (1 - ff) / 2 = (1 - y * (1 - 2 * ff)) / 2 := by
  ring

/-- For a level with ξ > 0, at fixed f and Δ, the electron occupation summed over both spins has derivative Δ²(1 − 2f)/E³ with respect to the chemical-potential shift, at zero shift. -/
theorem occupation_derivative_wrt_chemical_potential_at_fixed_f (x Dl ff : ℝ) (hx : 0 < x) (hDl : 0 < Dl) (hff : 0 < ff)
    (hne : √((x - 0) ^ 2 + Dl ^ 2) ≠ 0) :
    deriv (fun mu ↦ 1 - (x - mu) / √((x - mu) ^ 2 + Dl ^ 2) * (1 - 2 * ff)) 0 = Dl ^ 2 * (1 - 2 * ff) / (√(x ^ 2 + Dl ^ 2)) ^ 3 := by
  have hder : HasDerivAt (fun mu ↦ 1 - (x - mu) / √((x - mu) ^ 2 + Dl ^ 2) * (1 - 2 * ff)) _ 0 :=
    ((((hasDerivAt_id' _).const_sub x).fun_div (((((hasDerivAt_id' _).const_sub x).fun_pow 2).add_const (Dl ^ 2)).sqrt (by positivity)) (by positivity)).mul_const (1 - 2 * ff)).const_sub 1
  rw [hder.deriv]
  field_simp
  rw [Real.sq_sqrt (by positivity)]
  ring

/-- The term 1/(p²(p + r)) of the superfluid-density sum S equals 1/(rp²) − (1/p − 1/(p + r))/r². -/
theorem superfluid_sum_term_partial_fractions (rr pp : ℝ) (hrr : 0 < rr) (hpp : 0 < pp) :
    1 / (pp ^ 2 * (pp + rr)) = 1 / (rr * pp ^ 2) - (1 / pp - 1 / (pp + rr)) / rr ^ 2 := by
  field_simp
  ring

/-- Inserting the dirty-limit value S = π²/(8r), with r = ħ/(2πk_BTτ), into the superfluid fraction gives πΔ²τ/(2ħk_BT). -/
theorem superfluid_fraction_from_dirty_limit_sum (Dl kT ts hs : ℝ) (hDl : 0 < Dl) (hkT : 0 < kT) (hts : 0 < ts) (hhs : 0 < hs) :
    2 * Dl ^ 2 / (π ^ 2 * kT ^ 2) * π ^ 2 / (8 * hs / (2 * π * kT * ts)) = π * Dl ^ 2 * ts / (2 * hs * kT) := by
  field_simp
  ring

/-- With the near-transition expressions for n_s/n and Z, the squared velocity (n_s/n)v_F²/(3Z) equals 8Δv_F²S/(3π³k_BT). -/
theorem mode_velocity_squared_in_terms_of_superfluid_sum (x Dl kT vs : ℝ) (hx : 0 < x) (hDl : 0 < Dl) (hkT : 0 < kT) (hvs : 0 < vs) :
    2 * Dl ^ 2 * x / (π ^ 2 * kT ^ 2) * vs ^ 2 / (3 * π * Dl / (4 * kT)) = 8 * Dl * vs ^ 2 * x / (3 * π ^ 3 * kT) := by
  field_simp
  ring

/-- With the dirty-limit damping rate γ = πΔ²/(2ħk_BT) and Z = πΔ/(4k_BT), the upper edge γ/Z of the frequency window equals 2Δ/ħ. -/
theorem dirty_limit_upper_window_edge_eq_two_gap_over_hbar (Dl kT hs : ℝ) (hDl : 0 < Dl) (hkT : 0 < kT) (hhs : 0 < hs) :
    π * Dl ^ 2 / (2 * hs * kT) / (π * Dl / (4 * kT)) = 2 * Dl / hs := by
  field_simp
  ring

end TheCarlsonGoldmanModeCondensateCharge
